import Mathlib

/-!
# Frequency shift of a resonator coupled to a double quantum dot

A hole in a double quantum dot with two charge states shifts the angular frequency of a resonator with inductance L1 and capacitance C1 in parallel. The hole adds a small capacitance y to C1.

In the quantised description, the hole starts in its ground state and the coupling is treated to second order. W1 is the charge splitting, G1 the transverse coupling energy and n1 the photon number, taken as a real variable. In this description w1 is the photon energy ħω_r, with ω_r the angular frequency of the unloaded resonator.

For the dip in a gate-voltage sweep, the resonator is slow compared with the charge splitting, and w1 is ω_r itself. There tt is the tunnel matrix element, b = e|β| the elementary charge times the magnitude of the detuning lever arm, and s1 = √(2^(2/3) − 1) the width factor.
-/

open Real

namespace FrequencyShiftOfAResonatorCoupled

/-- The derivative of the loaded resonator's angular frequency 1/√(L1(C1 + y)) with respect to the added capacitance y, at y = 0, is −1/(2 C1 √(L1 C1)). -/
theorem deriv_resonance_frequency_at_zero_added_capacitance (C1 L1 : ℝ) (hC1 : 0 < C1) (hL1 : 0 < L1) (hne : √(L1 * (C1 + 0)) ≠ 0) :
    deriv (fun y ↦ 1 / √(L1 * (C1 + y))) 0 = (-1) / (2 * C1 * √(L1 * C1)) := by
  have hder : HasDerivAt (fun y ↦ 1 / √(L1 * (C1 + y))) _ 0 :=
    (hasDerivAt_const _ 1).fun_div ((((hasDerivAt_id' _).const_add C1).const_mul L1).sqrt (by positivity)) (by positivity)
  rw [hder.deriv]
  grind

/-- The rotating and counter-rotating terms together give a second-order energy shift whose derivative with respect to the photon number is −2 G1² W1/(W1² − w1²). -/
theorem deriv_transverse_energy_shift_wrt_photon_number (W1 w1 G1 n1 : ℝ) (hW1 : 0 < W1) (hw1 : 0 < w1) (hG1 : 0 < G1) (hn1 : 0 < n1)
    (hne : W1 - w1 ≠ 0) (hne1 : W1 ^ 2 - w1 ^ 2 ≠ 0) :
    deriv (fun n1 ↦ (-G1 ^ 2) * n1 / (W1 - w1) - G1 ^ 2 * (n1 + 1) / (W1 + w1)) n1 = (-2) * G1 ^ 2 * W1 / (W1 ^ 2 - w1 ^ 2) := by
  have hder : HasDerivAt (fun n1 ↦ (-G1 ^ 2) * n1 / (W1 - w1) - G1 ^ 2 * (n1 + 1) / (W1 + w1)) _ n1 :=
    (((hasDerivAt_id' _).const_mul (-G1 ^ 2)).div_const (W1 - w1)).fun_sub ((((hasDerivAt_id' _).add_const 1).const_mul (G1 ^ 2)).div_const (W1 + w1))
  rw [hder.deriv]
  field_simp
  ring

/-- For a frequency dip of depth D = w1 b²/(8 tt C1) and half width at half maximum v = 2 tt s1/b in gate voltage, the combination 4 C1 D v/(w1 s1) equals b. -/
theorem lever_arm_from_dip_depth_and_width (tt b C1 w1 s1 : ℝ) (htt : 0 < tt) (hb : 0 < b) (hC1 : 0 < C1) (hw1 : 0 < w1)
    (hs1 : 0 < s1) :
    4 * C1 * (w1 * b ^ 2 / (8 * tt * C1)) * (2 * tt * s1 / b) / (w1 * s1) = b := by
  field_simp
  ring

end FrequencyShiftOfAResonatorCoupled
